import Mathlib

/-!
# Thermal frequency noise and tip–sample stiffness in force microscopy

In frequency-modulation force microscopy, a cantilever immersed in water is modelled as a weakly damped oscillator, driven so that the excitation leads the displacement by 90°. Here k is its stiffness, Q its quality factor, f its resonance frequency in water (in Hz), A its zero-to-peak amplitude and t the thermal energy k_BT. The frequency signal passes an ideal low-pass filter from 0 to B, with B ≪ f. Phase noise is small, and noise densities are one-sided. The thermal force density is 4tk/(2πfQ), and a force component in phase with the displacement is converted to a frequency change by a factor of magnitude f/(2kA). For the tip–sample stiffness, taken as constant over the oscillation, x is the frequency shift divided by the resonance frequency without tip–sample interaction; x is positive.
-/

open Real

namespace ThermalFrequencyNoiseAndTipSample

/-- Twice the thermal force density, multiplied by the squared force-to-frequency factor and the bandwidth, equals the squared rms thermal frequency noise f²tB/(πkA²fQ). -/
theorem thermal_frequency_noise_squared (k Q f B A t : ℝ) (hk : 0 < k) (hQ : 0 < Q) (hf : 0 < f) (hB : 0 < B) (hA : 0 < A)
    (ht : 0 < t) :
    2 * (4 * t * k / (2 * π * f * Q)) * (f / (2 * k * A)) ^ 2 * B = f ^ 2 * t * B / (π * k * A ^ 2 * f * Q) := by
  field_simp
  ring

/-- The tip–sample stiffness k((1 + x)² − 1) equals the linear term 2kx times the correction factor 1 + x/2. -/
theorem tip_sample_stiffness_from_relative_shift (x k : ℝ) (hx : 0 < x) (hk : 0 < k) :
    k * ((1 + x) ^ 2 - 1) = 2 * k * x * (1 + x / 2) := by
  ring

end ThermalFrequencyNoiseAndTipSample
